import Mathlib

/-!
# Two identities for Renninger peaks of the wurtzite (0,0,1) reflection

A wurtzite crystal turns about the reciprocal node H = (0,0,1), which stays in X-ray reflection; refraction is neglected. Kw = 1/λ is the wave number, th the Bragg angle of H, and cc the lattice constant c. A second node L has indices hh, kk, ll. Its component normal to H has azimuth psi0 and length Ln, proportional to √(hh²+hh·kk+kk²). L enters the Ewald sphere at scan angle ψ = psi0−bb and leaves at psi0+bb.

For spherical atoms in the second Born approximation, the summed amplitude through L and its partner (hh,kk,1−ll) is proportional to their polarisation factors' difference. For σ→π and π→σ scattering, this difference (L minus partner) is taken as given: −2qw·cos(th)/Kw². Here q = Ln·sin(psi0−ψ) and w = (2ll−1)/(2cc) are the components, along σ and H, of the intermediate wave vector through L.
-/

open Real

namespace TwoIdentitiesForRenningerPeaksOf

/-- The quadratic form hh² + hh·kk + kk² of the basal indices equals (hh − kk)² + 3·hh·kk. -/
theorem hexagonal_index_form_eq_sq_diff_add_three_mul (hh kk : ℝ) :
    hh ^ 2 + hh * kk + kk ^ 2 = (hh - kk) ^ 2 + 3 * hh * kk := by
  ring

/-- At the crossing ψ = psi0 + bb, the expression −2qw·cos(th)/Kw² for the difference of the polarisation factors in the mixed channels equals Ln·(2ll − 1)·sin(bb)·cos(th)/(cc·Kw²). -/
theorem mixed_channel_polarisation_difference_at_exit_crossing (Ln Kw th cc psi0 bb ll : ℝ) (hLn : 0 < Ln) (hKw : 0 < Kw) (hth : 0 < th) (hcc : 0 < cc) :
    (-2) * Ln * sin (psi0 - (psi0 + bb)) * (2 * ll - 1) / (2 * cc) * cos th / Kw ^ 2 = Ln * (2 * ll - 1) * sin bb * cos th / (cc * Kw ^ 2) := by
  simp
  ring

end TwoIdentitiesForRenningerPeaksOf
